import Mathlib

/-!
# Water enrichment in an ammonia container during vapour withdrawal

Vapour is withdrawn from a rigid, isothermal container of liquid ammonia with dilute water. Both phases stay mixed and in equilibrium, their molar densities are constant, and the walls hold no water. The water mole fractions are x in the liquid and y = k·x in the vapour, with k constant.

rr is the ratio of vapour to liquid molar density, and Gs is the vapour molar density times the container volume. n is the amount of liquid in moles, ns0 its initial value, and gs = Gs − rr·n the amount of vapour. Ms = (1 − k·rr)·n + k·Gs is the effective amount, such that x·Ms is the amount of water; Ms0 is its value at ns0. The water balance gives the logarithmic enrichment over the initial fraction y₀ as L = ln(y/y₀) = (1 − k)/(1 − k·rr)·ln(Ms0/Ms), the integral of (1 − k)/Ms from n to ns0.
-/

open Real

namespace WaterEnrichmentInAnAmmoniaContainer

/-- The total amount of liquid and vapour, n + gs, equals (1 − rr)·n + Gs. -/
theorem total_amount_linear_in_liquid_amount (rr n Gs gs : ℝ) (hrr : 0 < rr) (hn : 0 < n) (hGs : 0 < Gs) (egs : gs = Gs - rr * n) :
    n + gs = (1 - rr) * n + Gs := by
  subst egs
  ring

/-- The amount of liquid plus k times the amount of vapour equals the effective amount Ms = (1 − k·rr)·n + k·Gs. -/
theorem liquid_plus_weighted_vapour_eq_effective_amount (k rr n Gs Ms gs : ℝ) (hk : 0 < k) (hrr : 0 < rr) (hn : 0 < n) (hGs : 0 < Gs)
    (eMs : Ms = (1 - k * rr) * n + k * Gs) (egs : gs = Gs - rr * n) :
    n + k * gs = Ms := by
  subst egs eMs
  ring

/-- Minus the derivative of the enrichment integrand (1 − k)/Ms with respect to the partition ratio k, at fixed n, rr and Gs, equals the total amount n + gs divided by Ms², provided Ms ≠ 0. -/
theorem neg_deriv_enrichment_integrand_wrt_partition_ratio (k rr n Gs Ms gs : ℝ) (hk : 0 < k) (hrr : 0 < rr) (hn : 0 < n) (hGs : 0 < Gs)
    (hne : (1 - k * rr) * n + k * Gs ≠ 0) (hne1 : Ms ^ 2 ≠ 0)
    (eMs : Ms = (1 - k * rr) * n + k * Gs) (egs : gs = Gs - rr * n) :
    -deriv (fun k ↦ (1 - k) / ((1 - k * rr) * n + k * Gs)) k = (n + gs) / Ms ^ 2 := by
  subst egs eMs
  have hder : HasDerivAt (fun k ↦ (1 - k) / ((1 - k * rr) * n + k * Gs)) _ k :=
    ((hasDerivAt_id' _).const_sub 1).fun_div (((((hasDerivAt_id' _).mul_const rr).const_sub 1).mul_const n).fun_add ((hasDerivAt_id' _).mul_const Gs)) hne
  rw [hder.deriv]
  ring

/-- The derivative of the closed form of the logarithmic enrichment L with respect to the initial amount of liquid ns0, at fixed n, k, rr and Gs, equals (1 − k)/Ms0, provided 1 − k·rr, Ms and Ms0 are nonzero. -/
theorem deriv_log_enrichment_wrt_initial_liquid_amount (k rr n ns0 Gs Ms0 : ℝ) (hk : 0 < k) (hrr : 0 < rr) (hn : 0 < n) (hns0 : 0 < ns0)
    (hGs : 0 < Gs) (hne : 1 - k * rr ≠ 0) (hne1 : (1 - k * rr) * n + k * Gs ≠ 0)
    (hne2 : Ms0 ≠ 0) (eMs0 : Ms0 = (1 - k * rr) * ns0 + k * Gs) :
    deriv (fun ns0 ↦ (1 - k) / (1 - k * rr) * log (((1 - k * rr) * ns0 + k * Gs) / ((1 - k * rr) * n + k * Gs))) ns0 = (1 - k) / Ms0 := by
  subst eMs0
  have hder : HasDerivAt (fun ns0 ↦ (1 - k) / (1 - k * rr) * log (((1 - k * rr) * ns0 + k * Gs) / ((1 - k * rr) * n + k * Gs))) _ ns0 :=
    (((((hasDerivAt_id' _).const_mul (1 - k * rr)).add_const (k * Gs)).div_const ((1 - k * rr) * n + k * Gs)).log (by positivity)).const_mul ((1 - k) / (1 - k * rr))
  rw [hder.deriv]
  field_simp

end WaterEnrichmentInAnAmmoniaContainer
